import Mathlib

/-!
# Arrhenius wear-out and junction temperature under a periodic loss

A wear-out process in a transistor runs at an Arrhenius rate proportional to exp(−Eₐ/(kT)), with activation energy Eₐ and Boltzmann constant k, while the temperature T fluctuates about its time average T₀. The reduced activation energy is q = Eₐ/(kT₀), and u = (T − T₀)/T₀ is the relative temperature excursion, taken positive here.

The transistor junction is modelled as a single thermal node with thermal resistance Rs, time constant ts and heat capacity ts/Rs. Its power loss oscillates about a constant mean by Ps cos(w tt), where Ps is the ripple amplitude, w the angular frequency and tt the time. The deviation of the junction temperature from its mean at time tt is y.
-/

open Real

namespace ArrheniusWearOutAndJunctionTemperature

/-- The exponent q − q/(1 + u) of the ratio of the Arrhenius rate at T to that at T₀ equals the linear term q u minus the correction q u²/(1 + u). -/
theorem arrhenius_exponent_eq_linear_sub_correction (q u : ℝ) (hq : 0 < q) (hu : 0 < u) :
    q - q / (1 + u) = q * u - q * u ^ 2 / (1 + u) := by
  field_simp
  ring

/-- The derivative of u²/(1 + u) with respect to the relative temperature excursion u is u(2 + u)/(1 + u)². -/
theorem deriv_excursion_sq_div_one_add_excursion (u : ℝ) (hu : 0 < u) :
    deriv (fun u ↦ u ^ 2 / (1 + u)) u = u * (2 + u) / (1 + u) ^ 2 := by
  have hder : HasDerivAt (fun u ↦ u ^ 2 / (1 + u)) _ u :=
    ((hasDerivAt_id' _).fun_pow 2).fun_div ((hasDerivAt_id' _).const_add 1) (by positivity)
  rw [hder.deriv]
  ring

/-- The periodic temperature deviation y = Rs Ps (cos(w tt) + w ts sin(w tt))/(1 + w² ts²) satisfies the energy balance of the thermal node: the heat capacity ts/Rs times the time derivative of the deviation, plus y/Rs, equals the loss ripple Ps cos(w tt). -/
theorem periodic_junction_temperature_satisfies_energy_balance (w tt Rs ts Ps y : ℝ) (hw : 0 < w) (htt : 0 < tt) (hRs : 0 < Rs) (hts : 0 < ts)
    (hPs : 0 < Ps)
    (ey : y = Rs * Ps * (cos (w * tt) + w * ts * sin (w * tt)) / (1 + w ^ 2 * ts ^ 2)) :
    ts / Rs * deriv (fun tt ↦ Rs * Ps * (cos (w * tt) + w * ts * sin (w * tt)) / (1 + w ^ 2 * ts ^ 2)) tt + y / Rs = Ps * cos (w * tt) := by
  subst ey
  have hder : HasDerivAt (fun tt ↦ Rs * Ps * (cos (w * tt) + w * ts * sin (w * tt)) / (1 + w ^ 2 * ts ^ 2)) _ tt :=
    ((((hasDerivAt_id' _).const_mul w).cos.fun_add (((hasDerivAt_id' _).const_mul w).sin.const_mul (w * ts))).const_mul (Rs * Ps)).div_const (1 + w ^ 2 * ts ^ 2)
  rw [hder.deriv]
  field_simp
  ring

end ArrheniusWearOutAndJunctionTemperature
